import Mathlib

/-!
# Spin fluctuations and the thermal expansion of a metal at low temperature

In a model metal, overdamped spin fluctuations add a logarithmic term to the low-temperature thermal expansion. A mode has relaxation rate y and spectral weight proportional to y/(w² + y²) at frequency w, both in the same reduced units. The square of the reduced wavevector is s, and the relaxation rate as a function of it is √s·(1 + s).

The volume expansion coefficient at temperature T is taken as α = ca·T + cb·T³ − cf·T³·ln(Ts/T). Here ca is the coefficient of the linear electronic term, cb that of the cubic lattice term, cf that of the fluctuation term with its minus sign taken out, and Ts the temperature scale in the logarithm. The variable tau is T², and line is α/T.
-/

open Real

namespace SpinFluctuationsAndTheThermalExpansion

/-- The Lorentzian factor y/(w² + y²) of an overdamped mode equals its zero-frequency value 1/y minus the remainder w²/(y(y² + w²)). -/
theorem spectral_weight_split_static_part_and_remainder (y w : ℝ) (hy : 0 < y) (hw : 0 < w) :
    y / (w ^ 2 + y ^ 2) = 1 / y - w ^ 2 / (y * (y ^ 2 + w ^ 2)) := by
  field_simp
  ring

/-- The function 1/(s(1 + s)³) of the squared reduced wavevector, to which the integrand of the fluctuation correction is proportional once w² is dropped from its denominator, splits into partial fractions. -/
theorem partial_fractions_of_low_frequency_integrand (s : ℝ) (hs : 0 < s) :
    1 / (s * (1 + s) ^ 3) = 1 / s - 1 / (1 + s) - 1 / (1 + s) ^ 2 - 1 / (1 + s) ^ 3 := by
  field_simp
  ring

/-- The derivative of α/T with respect to T² is cb − cf·(ln(Ts/T) − 1/2). -/
theorem tangent_slope_of_expansion_over_temperature (tau Ts ca cb cf : ℝ) (htau : 0 < tau) (hTs : 0 < Ts) (hca : 0 < ca) (hcb : 0 < cb)
    (hcf : 0 < cf) :
    deriv (fun tau ↦ ca + cb * tau - cf * tau * log (Ts / √tau)) tau = cb - cf * (log (Ts / √tau) - 1 / 2) := by
  have hder : HasDerivAt (fun tau ↦ ca + cb * tau - cf * tau * log (Ts / √tau)) _ tau :=
    (((hasDerivAt_id' _).const_mul cb).const_add ca).fun_sub (((hasDerivAt_id' _).const_mul cf).fun_mul (((hasDerivAt_const _ Ts).fun_div ((hasDerivAt_id' _).sqrt (by positivity)) (by positivity)).log (by positivity)))
  rw [hder.deriv]
  field_simp
  rw [Real.sq_sqrt (by positivity)]
  ring

/-- The tangent to α/T as a function of T², drawn at temperature T, meets the axis T² = 0 at ca − cf·T²/2. -/
theorem tangent_intercept_of_expansion_over_temperature (tau Ts ca cb cf line : ℝ) (htau : 0 < tau) (hTs : 0 < Ts) (hca : 0 < ca) (hcb : 0 < cb)
    (hcf : 0 < cf) (eline : line = ca + cb * tau - cf * tau * log (Ts / √tau)) :
    line - tau * deriv (fun tau ↦ ca + cb * tau - cf * tau * log (Ts / √tau)) tau = ca - cf * tau / 2 := by
  subst eline
  have hder : HasDerivAt (fun tau ↦ ca + cb * tau - cf * tau * log (Ts / √tau)) _ tau :=
    (((hasDerivAt_id' _).const_mul cb).const_add ca).fun_sub (((hasDerivAt_id' _).const_mul cf).fun_mul (((hasDerivAt_const _ Ts).fun_div ((hasDerivAt_id' _).sqrt (by positivity)) (by positivity)).log (by positivity)))
  rw [hder.deriv]
  field_simp
  rw [Real.sq_sqrt (by positivity)]
  ring

end SpinFluctuationsAndTheThermalExpansion
